import Mathlib

/-!
# Shear softening and ferroelectric transitions in a piezoelectric crystal

A crystal that is piezoelectric above its ferroelectric transition has polarisation P along z and engineering shear strain u (ul). Its energy density is ½·a·P² + ½·cl·u² − hl·u·P with a = (T − Tz)/(epsl·Cl). Here cl is the shear stiffness at constant P, hl the coupling constant, Tz the Curie point at zero strain, epsl the vacuum permittivity, Cl the Curie constant and Kl = epsl·Cl. aD is a at temperature Tl. The stress-free Curie point lies th = Kl·hl²/cl above Tz.

For a continuous transition, ¼·bl·P⁴ is added; abel is a at a temperature tl below the stress-free Curie point, and Pss is the spontaneous polarisation there. For a discontinuous transition, −¼·be·P⁴ + ⅙·ga·P⁶ is added instead; acx is a − hl²/cl at the transition, and xt is P² of the polarised state there.
-/

open Real

namespace ShearSofteningAndFerroelectricTransitionsIn

/-- At zero electric displacement and polarisation hl·ul/(aD + 1/epsl), the energy density of the sheared crystal, including the field energy P²/(2·epsl), is ½·cl·ul² times 1 − θ/(Tl − Tz + Cl), with θ = epsl·Cl·hl²/cl. -/
theorem shear_energy_at_zero_displacement_field (cl hl Tl Tz epsl Cl ul aD : ℝ) (hcl : 0 < cl) (hhl : 0 < hl) (hTl : 0 < Tl)
    (hTz : 0 < Tz) (hepsl : 0 < epsl) (hCl : 0 < Cl) (hne : aD + 1 / epsl ≠ 0)
    (hne1 : Tl - Tz + Cl ≠ 0) (eaD : aD = (Tl - Tz) / (epsl * Cl)) :
    aD * (hl * ul / (aD + 1 / epsl)) ^ 2 / 2 + cl * ul ^ 2 / 2 - hl * ul * (hl * ul / (aD + 1 / epsl)) + (hl * ul / (aD + 1 / epsl)) ^ 2 / (2 * epsl) = cl * ul ^ 2 / 2 * (1 - epsl * Cl * hl ^ 2 / cl / (Tl - Tz + Cl)) := by
  subst eaD
  field_simp
  ring

/-- Below the continuous transition, the polarisation Pss = √(tl/(Kl·bl)) together with the stress-free shear strain hl·Pss/cl satisfies the equation of state at zero electric field. -/
theorem spontaneous_polarisation_satisfies_zero_field_condition (cl hl bl Kl tl Pss abel : ℝ) (hcl : 0 < cl) (hhl : 0 < hl) (hbl : 0 < bl) (hKl : 0 < Kl)
    (htl : 0 < tl) (ePss : Pss = √(tl / (Kl * bl))) (eabel : abel = hl ^ 2 / cl - tl / Kl) :
    abel * Pss + bl * Pss ^ 3 = hl * (hl * Pss / cl) := by
  subst eabel ePss
  grind

/-- For acx = 3·be²/(16·ga), the stress-free state with P² = 3·be/(4·ga) has the same energy density as the unpolarised state. -/
theorem polarised_and_unpolarised_energies_equal_at_transition (be ga acx xt : ℝ) (hbe : 0 < be) (hga : 0 < ga) (eacx : acx = 3 * be ^ 2 / (16 * ga))
    (ext : xt = 3 * be / (4 * ga)) :
    acx / 2 + ga * xt ^ 2 / 6 = be * xt / 4 := by
  subst ext eacx
  field_simp
  ring

/-- For the same acx, the energy density of the stress-free crystal is stationary with respect to polarisation at P² = 3·be/(4·ga). -/
theorem polarised_state_stationary_at_transition (be ga acx xt : ℝ) (hbe : 0 < be) (hga : 0 < ga) (eacx : acx = 3 * be ^ 2 / (16 * ga))
    (ext : xt = 3 * be / (4 * ga)) :
    acx + ga * xt ^ 2 = be * xt := by
  subst ext eacx
  field_simp
  ring

/-- At the discontinuous transition, the shear stiffness of the unpolarised phase at constant electric field is cl·Δ/(Δ + th), where Δ = Kl·acx is the height of the transition temperature above the stress-free Curie point. -/
theorem paraphase_stiffness_at_discontinuous_transition (cl hl Kl be ga acx th : ℝ) (hcl : 0 < cl) (hhl : 0 < hl) (hKl : 0 < Kl) (hbe : 0 < be)
    (hga : 0 < ga) (eacx : acx = 3 * be ^ 2 / (16 * ga)) (eth : th = Kl * hl ^ 2 / cl) :
    cl - hl ^ 2 / (acx + hl ^ 2 / cl) = cl * Kl * acx / (Kl * acx + th) := by
  subst eth eacx
  field_simp
  ring

end ShearSofteningAndFerroelectricTransitionsIn
